import Mathlib

/-!
# Two coupled Ising order parameters: one-loop flow, fixed points and exponents

Two Ising order parameters m1, m2 in dd dimensions have quartic energy proportional to u(m1⁴+m2⁴)+2w·m1²m2² and quadratic coefficients proportional to t−g and t+g. With ep = 4−dd, r = w/u and ell the logarithm of the length rescaling factor, this one-loop flow is assumed:
du/dell = ep·u−9u²−w²,
dw/dell = w(ep−6u−4w),
d(ln t)/dell = 2−u(3+r),
d(ln g)/dell = 2−u(3−r).
At a fixed point the last two rates are the eigenvalues y_t, y_g. The symbols bu and br denote du/dell and dr/dell; Sf = (1−r)²/(r(3−r)) and Pf = (1−r)/r. For the flow without w, ub is the initial u, uz the running u, and Zf = 1+9ub(exp(ep·ell)−1)/ep.
For two independent critical systems, nu1, nu2 are the correlation-length exponents and al1, al2 the specific-heat exponents, assumed to obey hyperscaling. Their energy densities have scaling dimensions dd−1/nu1 and dd−1/nu2, which add in their product.
-/

open Real

namespace TwoCoupledIsingOrderParametersOne

/-- With hyperscaling, al1 = 2 − dd·nu1 and al2 = 2 − dd·nu2, the eigenvalue of the coupling between the two energy densities, dd minus their two scaling dimensions, equals (al1/nu1 + al2/nu2)/2. -/
theorem energy_coupling_eigenvalue_from_hyperscaling (nu1 nu2 dd al1 al2 : ℝ) (hnu1 : 0 < nu1) (hnu2 : 0 < nu2) (hdd : 0 < dd)
    (eal1 : al1 = 2 - dd * nu1) (eal2 : al2 = 2 - dd * nu2) :
    dd - (dd - 1 / nu1) - (dd - 1 / nu2) = (al1 / nu1 + al2 / nu2) / 2 := by
  subst eal2 eal1
  field_simp
  ring

/-- Substituting w = r·u in the flow of u gives du/dell = ep·u − (9 + r²)u². -/
theorem flow_of_u_in_terms_of_coupling_ratio (ep u r bu : ℝ) (hep : 0 < ep) (hu : 0 < u) (hr : 0 < r)
    (ebu : bu = ep * u - (9 + r ^ 2) * u ^ 2) :
    ep * u - 9 * u ^ 2 - (r * u) ^ 2 = bu := by
  subst ebu
  ring

/-- For positive u and r, the quotient-rule expression (u·dw/dell − w·du/dell)/u² for the flow of r = w/u equals u·r(1 − r)(3 − r). -/
theorem flow_of_coupling_ratio (ep u r br : ℝ) (hep : 0 < ep) (hu : 0 < u) (hr : 0 < r)
    (ebr : br = u * r * (1 - r) * (3 - r)) :
    (r * u * (ep - 3 * u - 3 * u - 4 * (r * u)) * u - r * u * (ep * u - 9 * u ^ 2 - (r * u) ^ 2)) / u ^ 2 = br := by
  subst ebr
  field_simp
  ring

/-- The rate du/dell vanishes at the decoupled point r = 0, u = ep/9. -/
theorem flow_of_u_vanishes_at_decoupled_point (ep : ℝ) (hep : 0 < ep) :
    1 + (ep * (ep / 9) - (9 + 0 ^ 2) * (ep / 9) ^ 2) = 1 := by
  ring

/-- The rate du/dell vanishes at the isotropic point r = 1, u = ep/10. -/
theorem flow_of_u_vanishes_at_isotropic_point (ep : ℝ) (hep : 0 < ep) :
    1 + (ep * (ep / 10) - (9 + 1 ^ 2) * (ep / 10) ^ 2) = 1 := by
  ring

/-- The rate du/dell vanishes at the point r = 3, u = ep/18. -/
theorem flow_of_u_vanishes_at_ratio_three_point (ep : ℝ) (hep : 0 < ep) :
    1 + (ep * (ep / 18) - (9 + 3 ^ 2) * (ep / 18) ^ 2) = 1 := by
  ring

/-- With the decoupled-point eigenvalue y_t = 2 − ep/3, the hyperscaling expression 2 − (4 − ep)/y_t for the specific-heat exponent equals ep/(6 − ep). -/
theorem specific_heat_exponent_at_decoupled_point (ep : ℝ) (hep : 0 < ep) (hne : 2 - ep / 3 ≠ 0) (hne1 : 6 - ep ≠ 0) :
    2 - (4 - ep) / (2 - ep / 3) = ep / (6 - ep) := by
  grind

/-- For positive m1, m2, u and w, rotating (m1, m2) by π/4 turns the quartic energy into one of the same form, with u replaced by (u + w)/2 and w by (3u − w)/2. -/
theorem quartic_couplings_under_rotation_by_pi_over_four (m1 m2 w u : ℝ) (hm1 : 0 < m1) (hm2 : 0 < m2) (hw : 0 < w) (hu : 0 < u) :
    u * ((m1 + m2) ^ 4 + (m1 - m2) ^ 4) / 4 + 2 * w * ((m1 ^ 2 - m2 ^ 2) / 2) ^ 2 = (u + w) * (m1 ^ 4 + m2 ^ 4) / 2 + (3 * u - w) * m1 ^ 2 * m2 ^ 2 := by
  ring

/-- At the isotropic point r = 1, u = ep/10, the crossover exponent y_g/y_t equals 1 + ep/(10 − 2ep). -/
theorem crossover_exponent_at_isotropic_point (ep : ℝ) (hep : 0 < ep) (hne : 2 - ep / 10 * (3 + 1) ≠ 0) (hne1 : 10 - 2 * ep ≠ 0) :
    (2 - ep / 10 * (3 - 1)) / (2 - ep / 10 * (3 + 1)) = 1 + ep / (10 - 2 * ep) := by
  grind

/-- For positive ep, ell and ub, the running coupling uz = ub·exp(ep·ell)/Zf satisfies d(uz)/dell = ep·uz − 9uz², the flow equation of u at w = 0. -/
theorem running_coupling_solves_decoupled_flow (ep ell ub Zf uz : ℝ) (hep : 0 < ep) (hell : 0 < ell) (hub : 0 < ub) (hne : Zf ≠ 0)
    (hne1 : 1 + 9 * ub * (exp (ep * ell) - 1) / ep ≠ 0)
    (eZf : Zf = 1 + 9 * ub * (exp (ep * ell) - 1) / ep) (euz : uz = ub * exp (ep * ell) / Zf) :
    deriv (fun ell ↦ ub * exp (ep * ell) / (1 + 9 * ub * (exp (ep * ell) - 1) / ep)) ell = ep * uz - 9 * uz ^ 2 := by
  subst euz eZf
  have hder : HasDerivAt (fun ell ↦ ub * exp (ep * ell) / (1 + 9 * ub * (exp (ep * ell) - 1) / ep)) _ ell :=
    (((hasDerivAt_id' _).const_mul ep).exp.const_mul ub).fun_div ((((((hasDerivAt_id' _).const_mul ep).exp.sub_const 1).const_mul (9 * ub)).div_const ep).const_add 1) hne1
  rw [hder.deriv]
  field_simp

end TwoCoupledIsingOrderParametersOne
